import Mathlib

/-!
# Critical area of a square via with a defect size cut-off

A square via opening of side a fails if and only if a single square defect of side x, with edges parallel to the via, covers it completely. Defect centres are uniformly distributed. For x ≥ a the critical area, in which the defect's centre must lie, is (x − a)². The linear form a(x − a) is instead that of a wire severed across its width, with width and length both set to a and end effects dropped.

The defect sizes have the density x/x0² below x0 and x0²/x³ from x0 on. A filter removes every defect with side above X, where X ≥ a ≥ x0. The average critical area per defect before filtration, with removed defects counted as zero, is then x0²[ln(X/a) − 3/2 + 2a/X − a²/(2X²)].
-/

open Real

namespace CriticalAreaOfASquareVia

/-- The critical area (x − a)² of the via minus the linear form a(x − a) equals (x − a)(x − 2a). -/
theorem via_critical_area_sub_linear_form (x a : ℝ) (hx : 0 < x) (ha : 0 < a) :
    (x - a) ^ 2 - a * (x - a) = (x - a) * (x - 2 * a) := by
  ring

/-- The derivative of the average critical area with respect to ln X, written as X times the derivative with respect to X, is x0²(1 − a/X)². -/
theorem average_critical_area_log_cutoff_sensitivity (a X x0 : ℝ) (ha : 0 < a) (hX : 0 < X) (hx0 : 0 < x0) :
    X * deriv (fun X ↦ x0 ^ 2 * (log (X / a) - 3 / 2 + 2 * a / X - a ^ 2 / (2 * X ^ 2))) X = x0 ^ 2 * (1 - a / X) ^ 2 := by
  have hder : HasDerivAt (fun X ↦ x0 ^ 2 * (log (X / a) - 3 / 2 + 2 * a / X - a ^ 2 / (2 * X ^ 2))) _ X :=
    ((((((hasDerivAt_id' _).div_const a).log (by positivity)).sub_const (3 / 2)).fun_add ((hasDerivAt_const _ (2 * a)).fun_div (hasDerivAt_id' _) (by positivity))).fun_sub ((hasDerivAt_const _ (a ^ 2)).fun_div (((hasDerivAt_id' _).fun_pow 2).const_mul 2) (by positivity))).const_mul (x0 ^ 2)
  rw [hder.deriv]
  field_simp
  ring

end CriticalAreaOfASquareVia
